import Mathlib

/-!
# Oxygen in a growing silicon oxide: interface flux balance and heat of solution

O₂ dissolves in an oxide film, diffuses across it and reacts at the silicon. Ds is its diffusion coefficient, Ns the number of O₂ molecules built into unit volume of oxide, z the depth below the outer surface and t the time. Consider an interface at z = v·t, moving at constant speed v, and the trial concentration profile C(z) = −Ns + (Ns + Ci)·exp(−v(z − v·t)/Ds), where Ci is the concentration at the interface.

For an ideal gas and an ideal dilute solution at temperature Ts, the Henry constant S is proportional to exp(−Δg/(k_B·Ts)). Its activation energy is k_B·Ts²·d(ln S)/dTs = Ts²·d(−Δg/Ts)/dTs. The Gibbs energy of solution per molecule is modelled as Δg = Δh − Ts·Δs, with Δh = h0 + cp·Ts and Δs = s0 + cp·ln Ts. Here cp is a constant heat capacity difference, and h0 and s0 are constants. All parameters are taken positive.
-/

open Real

namespace OxygenInAGrowingSiliconOxide

/-- For the exponential trial profile, the O₂ flux relative to the moving interface, −Ds·∂C/∂z − C·v at z = v·t, equals Ns·v, the rate per unit area at which O₂ is built into oxide. -/
theorem exponential_profile_satisfies_interface_flux_balance (t Ds v Ci Ns : ℝ) (ht : 0 < t) (hDs : 0 < Ds) (hv : 0 < v) (hCi : 0 < Ci) (hNs : 0 < Ns) :
    (-Ds) * deriv (fun z ↦ (-Ns) + (Ns + Ci) * exp ((-v) * (z - v * t) / Ds)) (v * t) - ((-Ns) + (Ns + Ci) * exp ((-v) * (v * t - v * t) / Ds)) * v = Ns * v := by
  have hder : HasDerivAt (fun z ↦ (-Ns) + (Ns + Ci) * exp ((-v) * (z - v * t) / Ds)) _ (v * t) :=
    (((((hasDerivAt_id' _).sub_const (v * t)).const_mul (-v)).div_const Ds).exp.const_mul (Ns + Ci)).const_add (-Ns)
  rw [hder.deriv]
  field_simp
  ring

/-- For the Gibbs energy of solution with constant heat capacity difference cp, the activation energy of the Henry constant, Ts²·d(−Δg/Ts)/dTs, equals the heat of solution h0 + cp·Ts. -/
theorem gibbs_helmholtz_for_constant_heat_capacity_difference (Ts h0 s0 cp : ℝ) (hTs : 0 < Ts) (hh0 : 0 < h0) (hs0 : 0 < s0) (hcp : 0 < cp) :
    Ts ^ 2 * deriv (fun Ts ↦ (-(h0 + cp * Ts - Ts * (s0 + cp * log Ts))) / Ts) Ts = h0 + cp * Ts := by
  have hder : HasDerivAt (fun Ts ↦ (-(h0 + cp * Ts - Ts * (s0 + cp * log Ts))) / Ts) _ Ts :=
    ((((hasDerivAt_id' _).const_mul cp).const_add h0).fun_sub ((hasDerivAt_id' _).fun_mul ((((hasDerivAt_id' _).log (by positivity)).const_mul cp).const_add s0))).fun_neg.fun_div (hasDerivAt_id' _) (by positivity)
  rw [hder.deriv]
  field_simp
  ring

end OxygenInAGrowingSiliconOxide
